import Mathlib

/-!
# Hold time of a melting layer under constant heat flux

A solid layer, initially at its sharp melting point, receives a constant heat flux qs through its base; its other faces are insulated. Heat moves by conduction alone, and the layer is thick enough that solid remains. Both phases have density rs, Ls is the latent heat per mass, and ks and cs are the melt's conductivity and specific heat. tt is time, x is distance from the base, and dTs is the allowed rise of the base above the melting point.

At leading order in the Stefan number cs·dTs/Ls, the melt depth is qs·tt/(rs·Ls), and the melt's temperature above the melting point is the linear profile qs·(qs·tt/(rs·Ls) − x)/ks. The theorems take these expressions as given. The length scale is ss = ks·dTs/qs, and ts = rs·Ls·ks·dTs/qs² is the leading-order hold time, for which the base stays within dTs of melting. All parameters are positive.
-/

open Real

namespace HoldTimeOfAMeltingLayer

/-- With temperature scale dTs, length scale ss and time scale rs·Ls·ss/qs, the scale of the heat equation's time-derivative term divided by that of its conduction term is the Stefan number cs·dTs/Ls. -/
theorem heat_equation_scale_ratio_eq_stefan_number (qs ks rs Ls cs dTs ss : ℝ) (hqs : 0 < qs) (hks : 0 < ks) (hrs : 0 < rs) (hLs : 0 < Ls)
    (hcs : 0 < cs) (hdTs : 0 < dTs) (ess : ss = ks * dTs / qs) :
    rs * cs * dTs / (rs * Ls * ss / qs) / (ks * dTs / ss ^ 2) = cs * dTs / Ls := by
  subst ess
  field_simp

/-- For the linear temperature profile, the conductive heat flux at the base equals the applied flux qs. -/
theorem linear_profile_base_flux_eq_applied_flux (tt qs ks rs Ls : ℝ) (htt : 0 < tt) (hqs : 0 < qs) (hks : 0 < ks) (hrs : 0 < rs)
    (hLs : 0 < Ls) :
    (-ks) * deriv (fun x ↦ qs * (qs * tt / (rs * Ls) - x) / ks) 0 = qs := by
  have hder : HasDerivAt (fun x ↦ qs * (qs * tt / (rs * Ls) - x) / ks) _ 0 :=
    (((hasDerivAt_id' _).const_sub (qs * tt / (rs * Ls))).const_mul qs).div_const ks
  rw [hder.deriv]
  field_simp

/-- At leading order, rs·Ls times the speed of the melt front equals the conductive flux of the linear profile at any x > 0, and so in particular at the front. -/
theorem latent_heat_uptake_eq_conductive_flux (x tt qs ks rs Ls : ℝ) (hx : 0 < x) (htt : 0 < tt) (hqs : 0 < qs) (hks : 0 < ks)
    (hrs : 0 < rs) (hLs : 0 < Ls) :
    rs * Ls * deriv (fun tt ↦ qs * tt / (rs * Ls)) tt = (-ks) * deriv (fun x ↦ qs * (qs * tt / (rs * Ls) - x) / ks) x := by
  have hder1 : HasDerivAt (fun tt ↦ qs * tt / (rs * Ls)) _ tt :=
    ((hasDerivAt_id' _).const_mul qs).div_const (rs * Ls)
  have hder2 : HasDerivAt (fun x ↦ qs * (qs * tt / (rs * Ls) - x) / ks) _ x :=
    (((hasDerivAt_id' _).const_sub (qs * tt / (rs * Ls))).const_mul qs).div_const ks
  rw [hder1.deriv, hder2.deriv]
  field_simp

/-- At time tt, the linear profile puts the base qs²·tt/(rs·Ls·ks) above the melting point. -/
theorem leading_order_base_temperature_rise (tt qs ks rs Ls : ℝ) (htt : 0 < tt) (hqs : 0 < qs) (hks : 0 < ks) (hrs : 0 < rs)
    (hLs : 0 < Ls) :
    qs * (qs * tt / (rs * Ls) - 0) / ks = qs ^ 2 * tt / (rs * Ls * ks) := by
  ring

/-- At the time ts = rs·Ls·ks·dTs/qs², the linear profile puts the base exactly dTs above the melting point. -/
theorem base_reaches_allowed_rise_at_hold_time (qs ks rs Ls dTs ts : ℝ) (hqs : 0 < qs) (hks : 0 < ks) (hrs : 0 < rs) (hLs : 0 < Ls)
    (hdTs : 0 < dTs) (ets : ts = rs * Ls * ks * dTs / qs ^ 2) :
    qs * (qs * ts / (rs * Ls) - 0) / ks = dTs := by
  subst ets
  field_simp
  ring

/-- At the time ts, the leading-order melt depth equals ss = ks·dTs/qs. -/
theorem melt_depth_at_hold_time_eq_length_scale (qs ks rs Ls dTs ss ts : ℝ) (hqs : 0 < qs) (hks : 0 < ks) (hrs : 0 < rs) (hLs : 0 < Ls)
    (hdTs : 0 < dTs) (ess : ss = ks * dTs / qs) (ets : ts = rs * Ls * ks * dTs / qs ^ 2) :
    qs * ts / (rs * Ls) = ss := by
  subst ets ess
  field_simp

/-- At a fixed position, the temperature of the linear profile rises at the rate qs²/(rs·Ls·ks), independent of position and time. -/
theorem linear_profile_heating_rate_is_uniform (x tt qs ks rs Ls : ℝ) (hx : 0 < x) (htt : 0 < tt) (hqs : 0 < qs) (hks : 0 < ks)
    (hrs : 0 < rs) (hLs : 0 < Ls) :
    deriv (fun tt ↦ qs * (qs * tt / (rs * Ls) - x) / ks) tt = qs ^ 2 / (rs * Ls * ks) := by
  have hder : HasDerivAt (fun tt ↦ qs * (qs * tt / (rs * Ls) - x) / ks) _ tt :=
    (((((hasDerivAt_id' _).const_mul qs).div_const (rs * Ls)).sub_const x).const_mul qs).div_const ks
  rw [hder.deriv]
  ring

end HoldTimeOfAMeltingLayer
